import Mathlib

/-!
# Correlated barrier hopping: barrier top, pair polarisation and ac exponent

In a solid, groups of n electrons hop within isolated pairs of equal-energy sites, over barriers that depend on the site separation dd. An empty site has charge +e, and a group moves as a point charge −ne. The medium has relative permittivity ε, and cc = ne²/(4πεε₀). The product bb = ne·dd makes the two dipole moments of a pair ±bb/2 along its axis; ff is the field component along that axis. The thermal energy is uu = kT. The bound level lies gg below the barrier top for infinite separation, and ll = ln(1/(ωτ₀)), with angular frequency ω and relaxation-time prefactor τ₀. The exponent s = d ln σ′/d ln ω, with σ′ the real part of the ac conductivity, is taken in its leading low-temperature form, 1 − 6uu/(gg − uu·ll).
-/

open Real

namespace CorrelatedBarrierHoppingBarrierTopPair

/-- Midway between two empty sites a distance dd apart, the Coulomb energy of the electron group, −cc(1/x + 1/(dd − x)) at distance x from the first site, equals −4cc/dd. -/
theorem electron_group_energy_at_midpoint (dd cc : ℝ) (hdd : 0 < dd) (hcc : 0 < cc) (hne : dd - dd / 2 ≠ 0) :
    (-cc) * (1 / (dd / 2) + 1 / (dd - dd / 2)) = (-4) * cc / dd := by
  ring

/-- The derivative of the pair's Boltzmann-averaged dipole moment, (bb/2)·tanh(bb·ff/(2uu)), with respect to the field component ff is bb²/(4uu) at zero field. -/
theorem zero_field_slope_of_mean_dipole_moment (bb uu : ℝ) (hbb : 0 < bb) (huu : 0 < uu) :
    deriv (fun ff ↦ bb / 2 * (exp (bb * ff / (2 * uu)) - exp ((-bb) * ff / (2 * uu))) / (exp (bb * ff / (2 * uu)) + exp ((-bb) * ff / (2 * uu)))) 0 = bb ^ 2 / (4 * uu) := by
  have hder : HasDerivAt (fun ff ↦ bb / 2 * (exp (bb * ff / (2 * uu)) - exp ((-bb) * ff / (2 * uu))) / (exp (bb * ff / (2 * uu)) + exp ((-bb) * ff / (2 * uu)))) _ 0 :=
    (((((hasDerivAt_id' _).const_mul bb).div_const (2 * uu)).exp.fun_sub (((hasDerivAt_id' _).const_mul (-bb)).div_const (2 * uu)).exp).const_mul (bb / 2)).fun_div ((((hasDerivAt_id' _).const_mul bb).div_const (2 * uu)).exp.fun_add (((hasDerivAt_id' _).const_mul (-bb)).div_const (2 * uu)).exp) (by positivity)
  rw [hder.deriv]
  field_simp
  ring

/-- At fixed frequency, the derivative of the exponent 1 − 6uu/(gg − uu·ll) with respect to the thermal energy uu is −6gg/(gg − uu·ll)², provided gg − uu·ll is not zero. -/
theorem deriv_ac_exponent_wrt_thermal_energy (uu gg ll : ℝ) (huu : 0 < uu) (hgg : 0 < gg) (hll : 0 < ll) (hne : gg - uu * ll ≠ 0)
    (hne1 : (gg - uu * ll) ^ 2 ≠ 0) :
    deriv (fun uu ↦ 1 - 6 * uu / (gg - uu * ll)) uu = (-6) * gg / (gg - uu * ll) ^ 2 := by
  have hder : HasDerivAt (fun uu ↦ 1 - 6 * uu / (gg - uu * ll)) _ uu :=
    (((hasDerivAt_id' _).const_mul 6).fun_div (((hasDerivAt_id' _).mul_const ll).const_sub gg) hne).const_sub 1
  rw [hder.deriv]
  ring

end CorrelatedBarrierHoppingBarrierTopPair
